import Mathlib

/-!
# Kramers–Kronig relation with one anchor: combining the fractions

A medium has the complex refractive index N = n + ik, a function of frequency. N is analytic in the upper half plane of complex frequency and continuous up to the real axis, N − 1 falls off at least as the inverse square of the frequency, and on the real axis n is even and k is odd. The Kramers–Kronig relation then gives n − 1 at a target frequency as a principal-value integral over frequency, with k in the integrand. An anchor is another frequency, at which n is known independently; subtracting the relation there from the one at the target gives the singly subtractive relation.

In the first theorem, w is the integration frequency and v the target frequency. In the second, s is the square of the integration frequency, x the square of the target frequency and y1 the square of the anchor frequency.
-/

open Real

namespace KramersKronigRelationWithOneAnchor

/-- The factors 1/(w − v) and 1/(w + v), which multiply k(w) in the contributions of the positive and the negative frequencies, add up to 2w/(w² − v²). -/
theorem sum_of_positive_and_negative_frequency_factors (w v : ℝ) (hw : 0 < w) (hv : 0 < v) (hne : w - v ≠ 0) (hne1 : w ^ 2 - v ^ 2 ≠ 0) :
    1 / (w - v) + 1 / (w + v) = 2 * w / (w ^ 2 - v ^ 2) := by
  field_simp
  ring

/-- The fraction 1/(s − x) for the target minus the fraction 1/(s − y1) for the anchor equals (x − y1)/((s − x)(s − y1)). -/
theorem target_fraction_sub_anchor_fraction (s x y1 : ℝ) (hs : 0 < s) (hx : 0 < x) (hy1 : 0 < y1) (hne : s - x ≠ 0)
    (hne1 : s - y1 ≠ 0) (hne2 : (s - x) * (s - y1) ≠ 0) :
    1 / (s - x) - 1 / (s - y1) = (x - y1) / ((s - x) * (s - y1)) := by
  field_simp
  ring

end KramersKronigRelationWithOneAnchor
